import Mathlib

/-!
# Thermal cycles to the onset of tin recrystallisation by boundary bulging

A tin grain in an elastic, perfectly plastic solder ball stores a fixed fraction of each thermal cycle's hysteresis work. The stored energy density E bulges a boundary patch (energy gs per area), pinned on a circle of radius aa, into a spherical cap of height hh, with free energy F(hh) = π·gs·hh² − π·E·hh·(3aa²+hh²)/6.

For 0<E<2gs/aa, F has its minimum at height rc−ss and its maximum at rc+ss, where rc = 2gs/E is the equilibrium curvature radius and ss = √(rc²−aa²). Recrystallisation starts when E passes 2gs/aa.

The temperature range is dt, cc is the shear strain per kelvin (distance from the neutral point × absolute package–board expansion coefficient mismatch / ball height), and ee is the elastic strain range (twice shear yield stress / shear modulus). For cc·dt>ee, the cycle count to onset is proportional to Nsym = 1/(cc·dt−ee).
-/

open Real

namespace ThermalCyclesToTheOnsetOf

/-- The capillary pressure 2gs/aa of the hemisphere exceeds the capillary pressure 4gs·hh/(aa² + hh²) of a cap of height hh by 2gs·(hh − aa)²/(aa·(aa² + hh²)). -/
theorem capillary_pressure_deficit_from_hemisphere (aa hh gs : ℝ) (haa : 0 < aa) (hhh : 0 < hh) (hgs : 0 < gs) :
    2 * gs / aa - 4 * gs * hh / (aa ^ 2 + hh ^ 2) = 2 * gs * (hh - aa) ^ 2 / (aa * (aa ^ 2 + hh ^ 2)) := by
  field_simp
  ring

/-- At stored energy density E = 2gs/rc, with rc = √(aa² + ss²), the free energy of the bulge at height rc + ss exceeds that at height rc − ss by 4π·gs·ss³/(3rc). -/
theorem bulge_energy_barrier_below_threshold (aa gs ss rc : ℝ) (haa : 0 < aa) (hgs : 0 < gs) (hss : 0 < ss)
    (erc : rc = √(aa ^ 2 + ss ^ 2)) :
    π * gs * (rc + ss) ^ 2 - π * (2 * gs / rc) * (rc + ss) * (3 * aa ^ 2 + (rc + ss) ^ 2) / 6 - (π * gs * (rc - ss) ^ 2 - π * (2 * gs / rc) * (rc - ss) * (3 * aa ^ 2 + (rc - ss) ^ 2) / 6) = 4 * π * gs * ss ^ 3 / (3 * rc) := by
  subst erc
  grind

/-- The logarithmic derivative of the cycle count factor Nsym with respect to the temperature range, (dt/Nsym)·∂Nsym/∂dt at fixed cc and ee, equals −cc·dt/(cc·dt − ee). This is minus the ratio of the total shear strain range to that range less its elastic part. -/
theorem cycle_count_log_sensitivity_to_temperature_range (cc dt ee Nsym : ℝ) (hcc : 0 < cc) (hdt : 0 < dt) (hee : 0 < ee) (hne : cc * dt - ee ≠ 0)
    (hne1 : Nsym ≠ 0) (eNsym : Nsym = 1 / (cc * dt - ee)) :
    dt * deriv (fun dt ↦ 1 / (cc * dt - ee)) dt / Nsym = (-cc) * dt / (cc * dt - ee) := by
  subst eNsym
  have hder : HasDerivAt (fun dt ↦ 1 / (cc * dt - ee)) _ dt :=
    (hasDerivAt_const _ 1).fun_div (((hasDerivAt_id' _).const_mul cc).sub_const ee) hne
  rw [hder.deriv]
  field_simp
  ring

end ThermalCyclesToTheOnsetOf
